import Mathlib

/-!
# Voltage-tuned Fabry-Perot filter: electrostatic force balance and resonance wavelength

A movable mirror on a linear spring of stiffness k faces a parallel fixed mirror across a vacuum gap. The gap is d at rest and d − x when the movable mirror is displaced by x towards the fixed one. The facing surfaces are electrodes of area Sa, held at the constant voltage Vb by an ideal source. The field between them is uniform, and ep is the vacuum permittivity. The potential energy is that of spring, field and source together, up to a constant.

The same gap is the optical cavity, at normal incidence and with reflection phases that add up to a whole multiple of 2π. In order q, the vacuum wavelength at resonance is lamr = 2d/q at rest and lamx = 2(d − x)/q at displacement x.
-/

open Real

namespace VoltageTunedFabryPerotFilterElectrostatic

/-- The derivative of the potential energy with respect to the displacement x, at constant voltage, is the spring term k x minus the electrostatic term ep Sa Vb²/(2(d − x)²). -/
theorem deriv_potential_energy_at_constant_voltage (x k d ep Sa Vb : ℝ) (hx : 0 < x) (hk : 0 < k) (hd : 0 < d) (hep : 0 < ep) (hSa : 0 < Sa)
    (hVb : 0 < Vb) (hne : 2 * (d - x) ≠ 0) (hne1 : 2 * (d - x) ^ 2 ≠ 0) :
    deriv (fun x ↦ k * x ^ 2 / 2 - ep * Sa * Vb ^ 2 / (2 * (d - x))) x = k * x - ep * Sa * Vb ^ 2 / (2 * (d - x) ^ 2) := by
  have hder : HasDerivAt (fun x ↦ k * x ^ 2 / 2 - ep * Sa * Vb ^ 2 / (2 * (d - x))) _ x :=
    ((((hasDerivAt_id' _).fun_pow 2).const_mul k).div_const 2).fun_sub ((hasDerivAt_const _ (ep * Sa * Vb ^ 2)).fun_div (((hasDerivAt_id' _).const_sub d).const_mul 2) hne)
  rw [hder.deriv]
  field_simp
  ring

/-- The square of the voltage that holds the mirror in equilibrium at displacement x is 2k x(d − x)²/(ep Sa). Its derivative with respect to x is 2k(d − x)(d − 3x)/(ep Sa). -/
theorem deriv_sq_equilibrium_voltage (x k d ep Sa : ℝ) (hx : 0 < x) (hk : 0 < k) (hd : 0 < d) (hep : 0 < ep) (hSa : 0 < Sa) :
    deriv (fun x ↦ 2 * k * x * (d - x) ^ 2 / (ep * Sa)) x = 2 * k * (d - x) * (d - 3 * x) / (ep * Sa) := by
  have hder : HasDerivAt (fun x ↦ 2 * k * x * (d - x) ^ 2 / (ep * Sa)) _ x :=
    (((hasDerivAt_id' _).const_mul (2 * k)).fun_mul (((hasDerivAt_id' _).const_sub d).fun_pow 2)).div_const (ep * Sa)
  rw [hder.deriv]
  ring

/-- At a displacement of one third of the rest gap, the square of the equilibrium voltage is 8k d³/(27 ep Sa). -/
theorem sq_equilibrium_voltage_at_third_of_rest_gap (k d ep Sa : ℝ) (hk : 0 < k) (hd : 0 < d) (hep : 0 < ep) (hSa : 0 < Sa) :
    2 * k * (d / 3) * (d - d / 3) ^ 2 / (ep * Sa) = 8 * k * d ^ 3 / (27 * ep * Sa) := by
  ring

/-- At fixed order q, the derivative of the resonance wavelength with respect to the displacement x is −2/q. -/
theorem deriv_resonance_wavelength_wrt_displacement (x d q : ℝ) (hx : 0 < x) (hd : 0 < d) (hq : 0 < q) :
    deriv (fun x ↦ 2 * (d - x) / q) x = (-2) / q := by
  have hder : HasDerivAt (fun x ↦ 2 * (d - x) / q) _ x :=
    (((hasDerivAt_id' _).const_sub d).const_mul 2).div_const q
  rw [hder.deriv]
  ring

/-- For resonance wavelengths of the same order, the ratio of lamx to 3 lamx − 2 lamr equals the ratio of d − x to d − 3x. -/
theorem wavelength_ratio_eq_length_ratio (x d q lamr lamx : ℝ) (hx : 0 < x) (hd : 0 < d) (hq : 0 < q)
    (hne : 3 * lamx - 2 * lamr ≠ 0) (hne1 : d - 3 * x ≠ 0) (elamr : lamr = 2 * d / q)
    (elamx : lamx = 2 * (d - x) / q) :
    lamx / (3 * lamx - 2 * lamr) = (d - x) / (d - 3 * x) := by
  subst elamx elamr
  field_simp
  ring

end VoltageTunedFabryPerotFilterElectrostatic
